import Mathlib

/-!
# Period and instability of the IHI transition-state orbit from three photodetachment bands

Photodetachment of IHI⁻ gives bands attributed to an unstable periodic orbit on which hydrogen shuttles between the iodines. In a collinear, separable model the orbit's energy is assumed to be v0 + aν − bν², where ν (x in the theorems) is the action divided by Planck's constant h. The energy's derivative with respect to ν is h/T, with T the period. Three successive bands, with energies e0, e2, e4, are assigned to ν = 1/2, 5/2, 9/2; dl is a common shift of these ν. The bands share the full width at half maximum w = kp·ħλ, with λ the Lyapunov exponent and kp a numerical line-shape factor. At the middle band, T/h = 4/(e4 − e0) and λT = 8πw/(kp(e4 − e0)). Each band energy has standard deviation s, and w has sw; these errors are independent and propagated to first order.
-/

open Real

namespace PeriodAndInstabilityOfTheIhi

/-- For the model energies e0, e2, e4 at ν = 1/2, 5/2, 9/2, the combination (−7e0 + 10e2 − 3e4)/8 equals a. The constant v0 drops out. -/
theorem linear_coefficient_from_band_energies (a b v0 : ℝ) (ha : 0 < a) (hb : 0 < b) (hv0 : 0 < v0) :
    ((-7) * (v0 + a / 2 - b / 4) + 10 * (v0 + 5 * a / 2 - 25 * b / 4) - 3 * (v0 + 9 * a / 2 - 81 * b / 4)) / 8 = a := by
  ring

/-- For the model energies e0, e2, e4 at ν = 1/2, 5/2, 9/2, the combination (−e0 + 2e2 − e4)/8 equals b. The constant v0 drops out. -/
theorem anharmonicity_from_band_energies (a b v0 : ℝ) (ha : 0 < a) (hb : 0 < b) (hv0 : 0 < v0) :
    ((-(v0 + a / 2 - b / 4)) + 2 * (v0 + 5 * a / 2 - 25 * b / 4) - (v0 + 9 * a / 2 - 81 * b / 4)) / 8 = b := by
  ring

/-- A quarter of the increase of the energy aν − bν² from ν = 1/2 + dl to ν = 9/2 + dl equals its derivative with respect to ν at the middle band, ν = 5/2 + dl, for any positive shift dl. -/
theorem outer_band_difference_gives_slope_at_middle_band (a b dl : ℝ) (ha : 0 < a) (hb : 0 < b) (hdl : 0 < dl) :
    (a * (9 / 2 + dl) - b * (9 / 2 + dl) ^ 2 - (a * (1 / 2 + dl) - b * (1 / 2 + dl) ^ 2)) / 4 = deriv (fun x ↦ a * x - b * x ^ 2) (5 / 2 + dl) := by
  have hder : HasDerivAt (fun x ↦ a * x - b * x ^ 2) _ (5 / 2 + dl) :=
    ((hasDerivAt_id' _).const_mul a).fun_sub (((hasDerivAt_id' _).fun_pow 2).const_mul b)
  rw [hder.deriv]
  ring

/-- The squared partial derivatives of b = (−e0 + 2e2 − e4)/8 with respect to the three band energies sum to 6/64. This is the factor that multiplies s² in the variance of b. -/
theorem anharmonicity_variance_factor (e0 e2 e4 : ℝ) (he0 : 0 < e0) (he2 : 0 < e2) (he4 : 0 < e4) :
    (deriv (fun e0 ↦ ((-e0) + 2 * e2 - e4) / 8) e0) ^ 2 + (deriv (fun e2 ↦ ((-e0) + 2 * e2 - e4) / 8) e2) ^ 2 + (deriv (fun e4 ↦ ((-e0) + 2 * e2 - e4) / 8) e4) ^ 2 = 6 / 64 := by
  have hder1 : HasDerivAt (fun e0 ↦ ((-e0) + 2 * e2 - e4) / 8) _ e0 :=
    (((hasDerivAt_id' _).fun_neg.add_const (2 * e2)).sub_const e4).div_const 8
  have hder2 : HasDerivAt (fun e2 ↦ ((-e0) + 2 * e2 - e4) / 8) _ e2 :=
    ((((hasDerivAt_id' _).const_mul 2).const_add (-e0)).sub_const e4).div_const 8
  have hder3 : HasDerivAt (fun e4 ↦ ((-e0) + 2 * e2 - e4) / 8) _ e4 :=
    ((hasDerivAt_id' _).const_sub ((-e0) + 2 * e2)).div_const 8
  rw [hder1.deriv, hder2.deriv, hder3.deriv]
  ring

/-- The first-order variance of T/h = 4/(e4 − e0), due to the error s in each outer band energy, equals (T/h)² · 2s²/(e4 − e0)². -/
theorem period_propagated_variance (e0 e4 s : ℝ) (he0 : 0 < e0) (he4 : 0 < e4) (hs : 0 < s) (hne : e4 - e0 ≠ 0)
    (hne1 : (e4 - e0) ^ 2 ≠ 0) :
    s ^ 2 * ((deriv (fun e0 ↦ 4 / (e4 - e0)) e0) ^ 2 + (deriv (fun e4 ↦ 4 / (e4 - e0)) e4) ^ 2) = (4 / (e4 - e0)) ^ 2 * 2 * s ^ 2 / (e4 - e0) ^ 2 := by
  have hder1 : HasDerivAt (fun e0 ↦ 4 / (e4 - e0)) _ e0 :=
    (hasDerivAt_const _ 4).fun_div ((hasDerivAt_id' _).const_sub e4) hne
  have hder2 : HasDerivAt (fun e4 ↦ 4 / (e4 - e0)) _ e4 :=
    (hasDerivAt_const _ 4).fun_div ((hasDerivAt_id' _).sub_const e0) hne
  rw [hder1.deriv, hder2.deriv]
  field_simp
  ring

/-- The first-order variance of λT = 8πw/(kp(e4 − e0)), due to the errors in the width and the two outer band energies, equals (λT)² · [2s²/(e4 − e0)² + (sw/w)²]. -/
theorem lyapunov_exponent_times_period_propagated_variance (e0 e4 w s sw kp : ℝ) (he0 : 0 < e0) (he4 : 0 < e4) (hw : 0 < w) (hs : 0 < s)
    (hsw : 0 < sw) (hkp : 0 < kp) (hne : kp * (e4 - e0) ≠ 0) (hne1 : (e4 - e0) ^ 2 ≠ 0) :
    sw ^ 2 * (deriv (fun w ↦ 8 * π * w / (kp * (e4 - e0))) w) ^ 2 + s ^ 2 * ((deriv (fun e0 ↦ 8 * π * w / (kp * (e4 - e0))) e0) ^ 2 + (deriv (fun e4 ↦ 8 * π * w / (kp * (e4 - e0))) e4) ^ 2) = (8 * π * w / (kp * (e4 - e0))) ^ 2 * (2 * s ^ 2 / (e4 - e0) ^ 2 + (sw / w) ^ 2) := by
  have hder1 : HasDerivAt (fun w ↦ 8 * π * w / (kp * (e4 - e0))) _ w :=
    ((hasDerivAt_id' _).const_mul (8 * π)).div_const (kp * (e4 - e0))
  have hder2 : HasDerivAt (fun e0 ↦ 8 * π * w / (kp * (e4 - e0))) _ e0 :=
    (hasDerivAt_const _ (8 * π * w)).fun_div (((hasDerivAt_id' _).const_sub e4).const_mul kp) hne
  have hder3 : HasDerivAt (fun e4 ↦ 8 * π * w / (kp * (e4 - e0))) _ e4 :=
    (hasDerivAt_const _ (8 * π * w)).fun_div (((hasDerivAt_id' _).sub_const e0).const_mul kp) hne
  rw [hder1.deriv, hder2.deriv, hder3.deriv]
  grind

/-- If the band energies are the values of aν − bν² at ν = 1/2 + dl, 5/2 + dl, 9/2 + dl, with a positive shift dl, the combination (−e0 + 2e2 − e4)/8 still equals b. -/
theorem anharmonicity_unchanged_by_shifted_assignment (a b dl : ℝ) (ha : 0 < a) (hb : 0 < b) (hdl : 0 < dl) :
    ((-(a * (1 / 2 + dl) - b * (1 / 2 + dl) ^ 2)) + 2 * (a * (5 / 2 + dl) - b * (5 / 2 + dl) ^ 2) - (a * (9 / 2 + dl) - b * (9 / 2 + dl) ^ 2)) / 8 = b := by
  ring

end PeriodAndInstabilityOfTheIhi
